import Mathlib

/-!
# Heat balance of a liquefied-gas cylinder during vapour withdrawal

Vapour is drawn from a closed cylinder of fixed volume that holds a liquid under its own vapour. Evaporation cools the contents, and the room supplies heat. Liquid, vapour and wall share one temperature.

In the steady case, temperature and pressure are constant. P is the pressure, r the molar rate of evaporation, hl and hg are the molar enthalpies of liquid and vapour, and vl and vg their molar volumes.

In the transient case, the molar flow is constant, and the vapour stock and the liquid volume are neglected. Here t is the time since withdrawal began at room temperature, Cs the constant heat capacity of wall and contents together, Us the constant heat conductance between room and contents (in W/K), and Qs the molar flow times the molar latent heat of evaporation. The cooling is the room temperature minus the temperature of the contents.
-/

open Real

namespace HeatBalanceOfALiquefiedGas

/-- In steady withdrawal, the rates of change of the internal energies of liquid and vapour, plus the enthalpy carried out by the vapour per unit time, add up to the evaporation rate times the molar enthalpy difference between vapour and liquid. -/
theorem steady_energy_balance_eq_evaporation_rate_mul_enthalpy_difference (hl hg vl vg P r : ℝ) (hhl : 0 < hl) (hhg : 0 < hg) (hvl : 0 < vl) (hvg : 0 < vg)
    (hP : 0 < P) (hr : 0 < r) :
    (-r) * (hl - P * vl) + r * (vl / vg) * (hg - P * vg) + r * (1 - vl / vg) * hg = r * (hg - hl) := by
  field_simp
  ring

/-- The cooling Qs/Us · (1 − exp(−Us·t/Cs)) satisfies the transient heat balance: the heat capacity times its time derivative equals Qs minus the conductance times the cooling. -/
theorem exponential_cooling_satisfies_heat_balance (t Cs Us Qs : ℝ) (ht : 0 < t) (hCs : 0 < Cs) (hUs : 0 < Us) (hQs : 0 < Qs) :
    Cs * deriv (fun t ↦ Qs / Us * (1 - exp ((-Us) * t / Cs))) t = Qs - Us * (Qs / Us * (1 - exp ((-Us) * t / Cs))) := by
  have hder : HasDerivAt (fun t ↦ Qs / Us * (1 - exp ((-Us) * t / Cs))) _ t :=
    ((((hasDerivAt_id' _).const_mul (-Us)).div_const Cs).exp.const_sub 1).const_mul (Qs / Us)
  rw [hder.deriv]
  field_simp
  ring

end HeatBalanceOfALiquefiedGas
